import Mathlib

/-!
# A potential on the half-line from its Marchenko kernel

A wave function ψ with wavenumber k obeys −ψ″ + Uψ = k²ψ on the half-line x ≥ 0, with ψ(0) = 0; primes are derivatives with respect to the position x. Far from the origin, ψ is proportional to exp(−ikx) − S(k)·exp(ikx). The scattering data are assumed to be

S(k) = (k − ip)(k + iw)/((k + ip)(k − iw)),

with no bound states, where p and w are positive inverse lengths. For these data the Marchenko equation has the solution

A(x,s) = 2w·qs·exp(−w(x + s))/(1 − qs·exp(−2wx)), s ≥ x,

where s is a second position and qs = (p − w)/(p + w). The potential follows from this kernel by U(x) = −2·d/dx[A(x,x)]. The kernel and this rule are taken as given. Us denotes the closed form of the potential at x.
-/

open Real

namespace APotentialOnTheHalfLine

/-- At a position x > 0 where 1 − qs·exp(−2wx) ≠ 0, the derivative of the kernel's diagonal A(x,x) with respect to x, multiplied by −2, equals the potential Us = 8w²·qs·exp(−2wx)/(1 − qs·exp(−2wx))². -/
theorem potential_from_kernel_diagonal (x p w qs Us : ℝ) (hx : 0 < x) (hp : 0 < p) (hw : 0 < w)
    (hne : (1 - qs * exp ((-2) * w * x)) ^ 2 ≠ 0)
    (hne1 : 1 - (p - w) / (p + w) * exp ((-2) * w * x) ≠ 0) (eqs : qs = (p - w) / (p + w))
    (eUs : Us = 8 * w ^ 2 * qs * exp ((-2) * w * x) / (1 - qs * exp ((-2) * w * x)) ^ 2) :
    (-2) * deriv (fun x ↦ 2 * w * ((p - w) / (p + w)) * exp ((-w) * (x + x)) / (1 - (p - w) / (p + w) * exp ((-2) * w * x))) x = Us := by
  subst eUs eqs
  have hder : HasDerivAt (fun x ↦ 2 * w * ((p - w) / (p + w)) * exp ((-w) * (x + x)) / (1 - (p - w) / (p + w) * exp ((-2) * w * x))) _ x :=
    ((((hasDerivAt_id' _).fun_add (hasDerivAt_id' _)).const_mul (-w)).exp.const_mul (2 * w * ((p - w) / (p + w)))).fun_div ((((hasDerivAt_id' _).const_mul ((-2) * w)).exp.const_mul ((p - w) / (p + w))).const_sub 1) hne1
  rw [hder.deriv]
  ring

/-- At fixed x > 0 and w > 0, the derivative with respect to p of the potential 8w²·qs·exp(−2wx)/(1 − qs·exp(−2wx))², with qs = (p − w)/(p + w), equals 4w·exp(−2wx) at p = w. This is the coefficient of its term of first order in p − w. -/
theorem potential_first_order_coefficient (x w : ℝ) (hx : 0 < x) (hw : 0 < w)
    (hne : (1 - (w - w) / (w + w) * exp ((-2) * w * x)) ^ 2 ≠ 0) :
    deriv (fun p ↦ 8 * w ^ 2 * ((p - w) / (p + w)) * exp ((-2) * w * x) / (1 - (p - w) / (p + w) * exp ((-2) * w * x)) ^ 2) w = 4 * w * exp ((-2) * w * x) := by
  have hder : HasDerivAt (fun p ↦ 8 * w ^ 2 * ((p - w) / (p + w)) * exp ((-2) * w * x) / (1 - (p - w) / (p + w) * exp ((-2) * w * x)) ^ 2) _ w :=
    (((((hasDerivAt_id' _).sub_const w).fun_div ((hasDerivAt_id' _).add_const w) (by positivity)).const_mul (8 * w ^ 2)).mul_const (exp ((-2) * w * x))).fun_div ((((((hasDerivAt_id' _).sub_const w).fun_div ((hasDerivAt_id' _).add_const w) (by positivity)).mul_const (exp ((-2) * w * x))).const_sub 1).fun_pow 2) (by positivity)
  rw [hder.deriv]
  field_simp
  ring

end APotentialOnTheHalfLine
